import Mathlib

/-!
# Evaporation of a liquid from a narrow gap under a strip and a disc

A liquid fills the flat gap between a component and a substrate and evaporates through the open edge. The remaining liquid stays compact, and its front recedes inward. The vapour is dilute and moves by diffusion through gas at rest, with the steady profile that belongs to the current front position. Its concentration (mass per volume of gas) is cs at the front and zero at the open edge. D is the diffusion coefficient of the vapour and rho the density of the liquid.

The strip is open along its two long sides. There, t is the time since the gap was full, and front is the distance of the liquid front from the nearer open side.

The disc is open around its rim. There, b is the radius of the disc, a the radius of the liquid front, r the distance from the axis, and w the height of the gap.
-/

open Real

namespace EvaporationOfALiquidFromA

/-- In the strip, the front depth √(2·D·cs·t/rho) satisfies the mass balance: the liquid mass lost per unit time and unit front area equals the vapour flux D·cs/front. -/
theorem strip_front_satisfies_mass_balance (D cs rho t front : ℝ) (hD : 0 < D) (hcs : 0 < cs) (hrho : 0 < rho) (ht : 0 < t)
    (efront : front = √(2 * D * cs * t / rho)) :
    rho * deriv (fun t ↦ √(2 * D * cs * t / rho)) t = D * cs / front := by
  subst efront
  have hder : HasDerivAt (fun t ↦ √(2 * D * cs * t / rho)) _ t :=
    (((hasDerivAt_id' _).const_mul (2 * D * cs)).div_const rho).sqrt (by positivity)
  rw [hder.deriv]
  field_simp

/-- In the disc, the vapour profile cs·ln(b/r)/ln(b/a) gives a total outward diffusive flow of 2π·w·D·cs/ln(b/a) through the cylinder of radius r and height w, whatever the value of r. -/
theorem disc_vapour_flow_of_logarithmic_profile (r a b w D cs : ℝ) (hr : 0 < r) (ha : 0 < a) (hb : 0 < b) (hw : 0 < w) (hD : 0 < D)
    (hcs : 0 < cs) (hne : log (b / a) ≠ 0) :
    (-2) * π * r * w * D * deriv (fun r ↦ cs * log (b / r) / log (b / a)) r = 2 * π * w * D * cs / log (b / a) := by
  have hder : HasDerivAt (fun r ↦ cs * log (b / r) / log (b / a)) _ r :=
    ((((hasDerivAt_const _ b).fun_div (hasDerivAt_id' _) (by positivity)).log (by positivity)).const_mul cs).div_const (log (b / a))
  rw [hder.deriv]
  field_simp
  ring

end EvaporationOfALiquidFromA
